import Mathlib

/-!
# Steady bow of a sawing wire under a uniform load

A wire saw presses an ingot against a wire of constant tension T. The coordinate x runs along the line between two fixed supports, with x = 0 in the middle of the cut. L is the length of the cut (the chord), and a is the length of the unloaded free span on each side. Within the cut the wire carries a uniform transverse force per length q. L, a, q and T are positive. Slopes are small; friction, weight, inertia and bending stiffness are neglected.

The deflection w obeys T·w″ = −q in the cut and is straight in the free spans, with slope of magnitude qL/(2T). The resulting profiles are taken as given: the parabola w(x) = qLa/(2T) + (q/(2T))·(L²/4 − x²) in the cut, and the line w(x) = (qL/(2T))·(L/2 + a − x) in the span ending at the support x = L/2 + a.
-/

open Real

namespace SteadyBowOfASawingWire

/-- At the edge of the cut, x = L/2, the parabola inside the cut and the straight free span give the same deflection. -/
theorem parabola_meets_free_span_at_cut_edge (L a q T : ℝ) (hL : 0 < L) (ha : 0 < a) (hq : 0 < q) (hT : 0 < T) :
    q * L * a / (2 * T) + q / (2 * T) * (L ^ 2 / 4 - (L / 2) ^ 2) = q * L / (2 * T) * (L / 2 + a - L / 2) := by
  ring

/-- At the middle of the cut, x = 0, the parabolic profile gives the bow qL(L + 4a)/(8T), measured from the line between the supports. -/
theorem bow_at_middle_of_cut (L a q T : ℝ) (hL : 0 < L) (ha : 0 < a) (hq : 0 < q) (hT : 0 < T) :
    q * L * a / (2 * T) + q / (2 * T) * (L ^ 2 / 4 - 0 ^ 2) = q * L * (L + 4 * a) / (8 * T) := by
  ring

end SteadyBowOfASawingWire
